import Mathlib

/-!
# Penetration depth and absorption loss of a quarter-wave mirror

A mirror of many alternating quarter-wave layers, with refractive indices nL < nH, is lit at normal incidence from a lossless medium of index ni, at its design vacuum wavelength λ₀. Its penetration depth is the distance, in the incident medium, at which a reflector of frequency-independent phase would give the same group delay.

The first theorem concerns a lossless mirror whose first layer is the high-index one. The second concerns a mirror whose first layer is the low-index one, with ni = nH and the same weak absorption coefficient α in all layers. There s is the index ratio nL/nH, and the absorption length L_A is defined by the first-order reflectance loss 1 − R = 2αL_A.
-/

open Real

namespace PenetrationDepthAndAbsorptionLossOf

/-- The penetration depth in units of λ₀/4, written as (ni/nH)/(ni(1 − nL/nH)), equals the reciprocal of the index difference nH − nL. -/
theorem penetration_depth_high_index_first (nL nH ni : ℝ) (hnL : 0 < nL) (hnH : 0 < nH) (hni : 0 < ni)
    (hne : ni * (1 - nL / nH) ≠ 0) (hne1 : nH - nL ≠ 0) :
    ni / nH / (ni * (1 - nL / nH)) = 1 / (nH - nL) := by
  field_simp

/-- The ratio of absorption length to penetration depth, (1 + s²)/(s(1 + s)), equals 1 plus the correction (1 − s)/(s(1 + s)). -/
theorem absorption_length_ratio_eq_one_add_correction (s : ℝ) (hs : 0 < s) :
    (1 + s ^ 2) / (s * (1 + s)) = 1 + (1 - s) / (s * (1 + s)) := by
  field_simp
  ring

end PenetrationDepthAndAbsorptionLossOf
